import Mathlib

/-!
# Dopant diffusivity with interstitial and vacancy concentrations out of equilibrium

A substitutional dopant moves only as dopant–interstitial and dopant–vacancy pairs, with pair diffusivities d_I, d_V and mass-action constants K_I, K_V. Pairing is in local equilibrium, pairs are a vanishing fraction of the dopant, no electric field acts, and the defect concentrations C_I, C_V are uniform. The dopant diffusivity is then D = d_I·K_I·C_I + d_V·K_V·C_V, taken here as a premise. An asterisk marks thermal equilibrium at the same temperature and Fermi level.

In the theorems, a = d_I·K_I·C_I* and b = d_V·K_V·C_V* are the interstitial and vacancy contributions to D* = a + b, and fI = a/(a + b) is the interstitial-mediated fraction. The normalized defect concentrations are u = C_I/C_I* and v = C_V/C_V*, so D = a·u + b·v. All of a, b, u, v are positive. Local recombination equilibrium, C_I·C_V = C_I*·C_V*, means v = 1/u.
-/

open Real

namespace DopantDiffusivityWithInterstitialAndVacancy

/-- The diffusivity ratio D/D* = (a·u + b·v)/(a + b) equals the mean of the normalized interstitial and vacancy concentrations u and v, weighted by fI and 1 − fI. -/
theorem diffusivity_ratio_eq_weighted_mean_of_defect_ratios (a b u v fI : ℝ) (ha : 0 < a) (hb : 0 < b) (hu : 0 < u) (hv : 0 < v)
    (efI : fI = a / (a + b)) :
    (a * u + b * v) / (a + b) = fI * u + (1 - fI) * v := by
  subst efI
  field_simp
  ring

/-- For the diffusivity ratio at local recombination equilibrium, D/D* = fI·u + (1 − fI)/u, the deviation D/D* − 1 factors as (u − 1)·((1 + u)·fI − 1)/u. -/
theorem diffusivity_ratio_sub_one_factors_at_recombination_equilibrium (a b u fI : ℝ) (ha : 0 < a) (hb : 0 < b) (hu : 0 < u) (efI : fI = a / (a + b)) :
    fI * u + (1 - fI) / u - 1 = (u - 1) * ((1 + u) * fI - 1) / u := by
  subst efI
  field_simp
  ring

end DopantDiffusivityWithInterstitialAndVacancy
